import Mathlib

/-!
# Two isotopes with uniform coupling: a composition identity and the upper-band intensity at zero coupling

N harmonic oscillators with mass-weighted coordinates Qᵢ belong to two isotopes. A fraction p has frequency ω_a, and the fraction q = 1 − p has the lower frequency ω_b. Their abundance difference is dl = p − q = 2p − 1. A uniform coupling of strength s ≥ 0 adds (s/2N)(ΣQᵢ)² to the potential energy, and light drives ΣQᵢ, so two bands are bright.

With D = ω_a² − ω_b² and the dimensionless coupling x = s/D, the squared band frequencies differ by D·r, where r = √(1 + 2·dl·x + x²). The normalized intensity of the upper band is I₊ = (1 + (dl + x)/r)/2. This formula is taken as given; the second theorem writes it out with dl = 2p − 1 and x = 0.
-/

open Real

namespace TwoIsotopesWithUniformCouplingA

/-- The square of the abundance difference dl = 2p − 1 plus four times the product of the abundances p and q = 1 − p equals one. -/
theorem abundance_difference_sq_add_four_mul_product_eq_one (p dl q : ℝ) (hp : 0 < p) (edl : dl = 2 * p - 1) (eq : q = 1 - p) :
    dl ^ 2 + 4 * p * q = 1 := by
  subst eq edl
  ring

/-- At zero coupling, x = 0, the expression for the upper band's normalized intensity equals p, the abundance of the higher-frequency isotope. -/
theorem upper_band_intensity_at_zero_coupling_eq_abundance (p : ℝ) (hp : 0 < p) (hne : √(1 + 2 * (2 * p - 1) * 0 + 0 ^ 2) ≠ 0) :
    (1 + (2 * p - 1 + 0) / √(1 + 2 * (2 * p - 1) * 0 + 0 ^ 2)) / 2 = p := by
  norm_num

end TwoIsotopesWithUniformCouplingA
